import Mathlib

/-!
# Deflection and energy loss of a sputtered atom in one hard-sphere collision

A sputtered atom of mass m and speed v strikes a gas atom of mass M at rest. The atoms are classical, smooth, elastic hard spheres, and impact points are uniformly distributed over the collision cross-section. The symbol r is the mass ratio m/M, and s is the sputtered atom's outgoing laboratory speed in units of v/(1 + r).

With x the cosine of the centre-of-mass deflection, s² = 1 + r² + 2rx, and the laboratory deflection θ obeys cos θ = (r + x)/s. Averaged over collisions, the fraction of kinetic energy lost is ε = 2r/(1 + r)². For r ≥ 1 the loss of direction is 1 − ⟨cos θ⟩ = 1/(3r²). These relations are taken as given; the theorems are algebraic steps that use them.
-/

open Real

namespace DeflectionAndEnergyLossOfA

/-- For positive mass ratio r and positive scaled outgoing speed s, substituting x = (s² − 1 − r²)/(2r) into the laboratory deflection cosine (r + x)/s gives (s² + r² − 1)/(2rs). -/
theorem lab_deflection_cosine_in_terms_of_outgoing_speed (r s : ℝ) (hr : 0 < r) (hs : 0 < s) :
    (r + (s ^ 2 - 1 - r ^ 2) / (2 * r)) / s = (s ^ 2 + r ^ 2 - 1) / (2 * r * s) := by
  field_simp
  ring

/-- For positive mass ratio r, the mean fractional energy loss 2r/(1 + r)² divided by 1/(3r²), which is the loss of direction when r ≥ 1, equals 6r³/(1 + r)². -/
theorem ratio_of_energy_loss_to_direction_loss (r : ℝ) (hr : 0 < r) :
    2 * r / (1 + r) ^ 2 / (1 / (3 * r ^ 2)) = 6 * r ^ 3 / (1 + r) ^ 2 := by
  field_simp
  ring

end DeflectionAndEnergyLossOfA
